import Mathlib

/-!
# Chemical free energy in the WBM and KKS interface models

A precipitate and a matrix phase meet at an interface. Their free energies per volume are parabolas in the mole fraction x of Al, with equal second derivative Ac and a common tangent of slope mue and intercept om, touching at xp (precipitate) and xm (matrix). At a point in the interface the precipitate has weight hh and the matrix 1 − hh; ceq = hh·xp + (1 − hh)·xm is the mixture of the tangency compositions. These parameters are taken as positive.

In the WBM model both phases have the composition x, with free energies per volume fp (precipitate) and fm (matrix) and the weighted mean fW. In the KKS model the phases have their own compositions, yp = x + (1 − hh)(xp − xm) in the precipitate and ym = x − hh(xp − xm) in the matrix, and the weighted mean is fK.
-/

open Real

namespace ChemicalFreeEnergyInTheWbm

/-- At the composition ceq, the derivative of the WBM free energy density with respect to composition, at fixed phase weights, equals the slope of the common tangent. -/
theorem wbm_diffusion_potential_at_ceq (xp xm Ac mue om hh ceq : ℝ) (hxp : 0 < xp) (hxm : 0 < xm) (hAc : 0 < Ac)
    (hmue : 0 < mue) (hom : 0 < om) (hhh : 0 < hh) (eceq : ceq = hh * xp + (1 - hh) * xm) :
    deriv (fun x ↦ hh * (om + mue * x + Ac / 2 * (x - xp) ^ 2) + (1 - hh) * (om + mue * x + Ac / 2 * (x - xm) ^ 2)) ceq = mue := by
  subst eceq
  have hder : HasDerivAt (fun x ↦ hh * (om + mue * x + Ac / 2 * (x - xp) ^ 2) + (1 - hh) * (om + mue * x + Ac / 2 * (x - xm) ^ 2)) _ (hh * xp + (1 - hh) * xm) :=
    (((((hasDerivAt_id' _).const_mul mue).const_add om).fun_add ((((hasDerivAt_id' _).sub_const xp).fun_pow 2).const_mul (Ac / 2))).const_mul hh).fun_add (((((hasDerivAt_id' _).const_mul mue).const_add om).fun_add ((((hasDerivAt_id' _).sub_const xm).fun_pow 2).const_mul (Ac / 2))).const_mul (1 - hh))
  rw [hder.deriv]
  ring

/-- At the composition ceq, the WBM free energy density differs from the common tangent by Ac/2 · (xp − xm)² · hh · (1 − hh). -/
theorem wbm_excess_over_common_tangent (xp xm Ac mue om hh ceq : ℝ) (hxp : 0 < xp) (hxm : 0 < xm) (hAc : 0 < Ac)
    (hmue : 0 < mue) (hom : 0 < om) (hhh : 0 < hh) (eceq : ceq = hh * xp + (1 - hh) * xm) :
    hh * (om + mue * ceq + Ac / 2 * (ceq - xp) ^ 2) + (1 - hh) * (om + mue * ceq + Ac / 2 * (ceq - xm) ^ 2) - mue * ceq - om = Ac / 2 * (xp - xm) ^ 2 * hh * (1 - hh) := by
  subst eceq
  ring

/-- At the overall composition ceq, the KKS free energy density lies on the common tangent. -/
theorem kks_free_energy_on_common_tangent (xp xm Ac mue om hh ceq : ℝ) (hxp : 0 < xp) (hxm : 0 < xm) (hAc : 0 < Ac)
    (hmue : 0 < mue) (hom : 0 < om) (hhh : 0 < hh) (eceq : ceq = hh * xp + (1 - hh) * xm) :
    hh * (om + mue * (ceq + (1 - hh) * (xp - xm)) + Ac / 2 * (ceq + (1 - hh) * (xp - xm) - xp) ^ 2) + (1 - hh) * (om + mue * (ceq - hh * (xp - xm)) + Ac / 2 * (ceq - hh * (xp - xm) - xm) ^ 2) = mue * ceq + om := by
  subst eceq
  ring

/-- At any positive overall composition x, the WBM free energy density minus the KKS one is Ac/2 · (xp − xm)² · hh · (1 − hh). -/
theorem wbm_minus_kks_free_energy (x xp xm Ac mue om hh ym yp fK fm fp fW : ℝ) (hx : 0 < x) (hxp : 0 < xp) (hxm : 0 < xm)
    (hAc : 0 < Ac) (hmue : 0 < mue) (hom : 0 < om) (hhh : 0 < hh)
    (eym : ym = x - hh * (xp - xm)) (eyp : yp = x + (1 - hh) * (xp - xm))
    (efK : fK = hh * (om + mue * yp + Ac / 2 * (yp - xp) ^ 2) + (1 - hh) * (om + mue * ym + Ac / 2 * (ym - xm) ^ 2))
    (efm : fm = om + mue * x + Ac / 2 * (x - xm) ^ 2)
    (efp : fp = om + mue * x + Ac / 2 * (x - xp) ^ 2) (efW : fW = hh * fp + (1 - hh) * fm) :
    fW - fK = Ac / 2 * (xp - xm) ^ 2 * hh * (1 - hh) := by
  subst efW efp efm efK eyp eym
  ring

end ChemicalFreeEnergyInTheWbm
